import Mathlib

/-!
# Generation–recombination noise in a near-intrinsic semiconductor

A neutral semiconductor bar with fixed impurity charge holds N0 conduction electrons and P0 holes in the steady state; these are total numbers, not densities. Electrons and holes are generated in pairs at a constant rate and recombine in pairs at the rate rho times the electron number times the hole number. With x electrons present, the number of holes is x + P0 − N0. The voltage, the field and the mobilities are constant, and b is the electron mobility divided by the hole mobility. S0u is the low-frequency plateau of the one-sided spectral density of the current noise, divided by the square of the steady current. Its starting expression holds for many carriers and small fluctuations, with the relaxation time 1/(rho·(N0 + P0)) already inserted.
-/

open Real

namespace GenerationRecombinationNoiseInANear

/-- The derivative of the pair recombination rate with respect to the electron number, taken at the steady state with the impurity charge fixed, is rho·(N0 + P0). -/
theorem deriv_recombination_rate_at_steady_state (N0 P0 rho : ℝ) (hN0 : 0 < N0) (hP0 : 0 < P0) (hrho : 0 < rho) :
    deriv (fun x ↦ rho * x * (x + P0 - N0)) N0 = rho * (N0 + P0) := by
  have hder : HasDerivAt (fun x ↦ rho * x * (x + P0 - N0)) _ N0 :=
    ((hasDerivAt_id' _).const_mul rho).fun_mul (((hasDerivAt_id' _).add_const P0).sub_const N0)
  rw [hder.deriv]
  ring

/-- The relative current noise plateau, given in terms of the carrier numbers, can be rewritten so that it depends only on rho, the mobility ratio b, the product N0·P0 and the ratio of electrons to holes. -/
theorem relative_noise_plateau_eq_in_carrier_ratios (b N0 P0 rho S0u : ℝ) (hb : 0 < b) (hN0 : 0 < N0) (hP0 : 0 < P0) (hrho : 0 < rho)
    (eS0u : S0u = 4 * (b + 1) ^ 2 * N0 * P0 / ((b * N0 + P0) ^ 2 * (N0 + P0) * rho * (N0 + P0))) :
    S0u = 4 * (b + 1) ^ 2 / (rho * N0 * P0 * (b * N0 / P0 + b + 1 + P0 / N0) ^ 2) := by
  subst eS0u
  field_simp
  ring

end GenerationRecombinationNoiseInANear
